import Mathlib

/-!
# Errors of separately averaged flow and mole fraction in a two-step exhaust cycle

Gas passes a section of an exhaust line in a cycle of two steps. The total molar flow has the constant value Na during the first step, of duration ta, and Nb during the second, of duration tb; all four are positive. The mean flow is ⟨N⟩ = (Na·ta + Nb·tb)/(ta + tb).

A species with mole fraction c, uniform over the section and carried with the flow without axial diffusion, has the mean emission E = ⟨Nc⟩. Estimating it from separate time averages gives the relative error δ = (⟨N⟩⟨c⟩ − E)/E. For a species that passes only during the first step, δ = ⟨N⟩/Na − 1; for one that passes only during the second, δ = ⟨N⟩/Nb − 1. These two expressions are taken as given, and the theorems rewrite them algebraically in terms of the flow difference Na − Nb.
-/

open Real

namespace ErrorsOfSeparatelyAveragedFlowAnd

/-- The expression ⟨N⟩/Na − 1, the relative error for a species that passes only during the first step, equals minus the second step's share of the cycle, tb/(ta + tb), times (Na − Nb)/Na. -/
theorem first_step_error_in_terms_of_flow_difference (Na Nb ta tb : ℝ) (hNa : 0 < Na) (hNb : 0 < Nb) (hta : 0 < ta) (htb : 0 < tb) :
    (Na * ta + Nb * tb) / (ta + tb) / Na - 1 = (-tb) / (ta + tb) * (Na - Nb) / Na := by
  field_simp
  ring

/-- The expression ⟨N⟩/Nb − 1, the relative error for a species that passes only during the second step, equals the first step's share of the cycle, ta/(ta + tb), times (Na − Nb)/Nb. -/
theorem second_step_error_in_terms_of_flow_difference (Na Nb ta tb : ℝ) (hNa : 0 < Na) (hNb : 0 < Nb) (hta : 0 < ta) (htb : 0 < tb) :
    (Na * ta + Nb * tb) / (ta + tb) / Nb - 1 = ta / (ta + tb) * (Na - Nb) / Nb := by
  field_simp
  ring

end ErrorsOfSeparatelyAveragedFlowAnd
